import Mathlib

/-!
# DC self-bias of a plasma reactor from the waveform extrema and the sheath symmetry

A periodic voltage of zero mean drives one electrode of a plasma reactor through a large blocking capacitor. The discharge is in a periodic steady state, with no voltage across the plasma bulk. Both sheaths are planar, have time-independent ion densities, carry only displacement current, and collapse to zero voltage once or more per period.

In the theorems, vx is the maximum and vn the minimum of the driving voltage, taken with their signs (physically vx > 0 and vn < 0), so vx − vn is the peak-to-peak voltage. The symmetry parameter a > 0 is the peak voltage of the grounded sheath divided by that of the powered sheath. Under these premises the dc self-bias, the mean potential of the powered electrode relative to ground, is η = −(vx + a·vn)/(1 + a). The theorems take this expression as given.
-/

open Real

namespace DcSelfBiasOfAPlasma

/-- For a > 0 and vn + η ≠ 0, the symmetry parameter is recovered from the self-bias η and the waveform extrema as a = −(vx + η)/(vn + η). -/
theorem symmetry_parameter_from_bias_and_extrema (a vx vn : ℝ) (ha : 0 < a) (hne : vn - (vx + a * vn) / (1 + a) ≠ 0) :
    (-(vx - (vx + a * vn) / (1 + a))) / (vn - (vx + a * vn) / (1 + a)) = a := by
  grind

/-- For a > 0, the self-bias is the sum of a waveform term, −(vx + vn)/2, and a sheath asymmetry term, −((vx − vn)/2)·(1 − a)/(1 + a). -/
theorem self_bias_splits_into_waveform_and_sheath_terms (a vx vn : ℝ) (ha : 0 < a) :
    (-(vx + a * vn)) / (1 + a) = (-(vx + vn)) / 2 - (vx - vn) / 2 * (1 - a) / (1 + a) := by
  field_simp
  ring

/-- At fixed waveform extrema and for a > 0, the derivative of the self-bias with respect to a is the peak-to-peak voltage vx − vn divided by (1 + a)². -/
theorem deriv_self_bias_wrt_symmetry_parameter (a vx vn : ℝ) (ha : 0 < a) :
    deriv (fun a ↦ (-(vx + a * vn)) / (1 + a)) a = (vx - vn) / (1 + a) ^ 2 := by
  have hder : HasDerivAt (fun a ↦ (-(vx + a * vn)) / (1 + a)) _ a :=
    (((hasDerivAt_id' _).mul_const vn).const_add vx).fun_neg.fun_div ((hasDerivAt_id' _).const_add 1) (by positivity)
  rw [hder.deriv]
  ring

end DcSelfBiasOfAPlasma
